import Mathlib

/-!
# Interstitial diffusion in a diamond lattice by alternating capture of electrons and holes

A self-interstitial in a diamond lattice captures electrons at rate r1 on tetrahedral (T) sites and holes at rate r2 on hexagonal (H) sites. Captures are Poisson events, each followed by an instantaneous jump to a random nearest site of the other kind. There is no thermal hopping, carrier emission, trapping or drift.

The cubic lattice constant is asym = 8·bs. Each Cartesian component of a jump is ±bs, so the squared jump length is 3·bs². Time is ts, and Ss = r1 + r2. The stationary fractions of time on T and H sites are r2/Ss and r1/Ss.

The theorems take these expressions as given: the diffusion coefficient Ds = (asym²/64)·r1·r2/Ss and, for a start on a T site, the T-site probability wt = r2/Ss + (r1/Ss)·exp(−Ss·ts) and the mean-square displacement along a cube axis, 2·Ds·ts + bs²·r1·(r1 − r2)·(1 − exp(−Ss·ts))/Ss².
-/

open Real

namespace InterstitialDiffusionInADiamondLattice

/-- The T-site probability wt satisfies the rate equation of the two captures: its time derivative is −r1·wt + r2·(1 − wt). -/
theorem tetrahedral_probability_satisfies_rate_equation (r1 r2 ts Ss wt : ℝ) (hr1 : 0 < r1) (hr2 : 0 < r2) (hts : 0 < ts) (eSs : Ss = r1 + r2)
    (ewt : wt = r2 / Ss + r1 / Ss * exp ((-Ss) * ts)) :
    deriv (fun ts ↦ r2 / (r1 + r2) + r1 / (r1 + r2) * exp ((-(r1 + r2)) * ts)) ts = (-r1) * wt + r2 * (1 - wt) := by
  subst ewt eSs
  have hder : HasDerivAt (fun ts ↦ r2 / (r1 + r2) + r1 / (r1 + r2) * exp ((-(r1 + r2)) * ts)) _ ts :=
    (((hasDerivAt_id' _).const_mul (-(r1 + r2))).exp.const_mul (r1 / (r1 + r2))).const_add (r2 / (r1 + r2))
  rw [hder.deriv]
  field_simp
  ring

/-- The time derivative of the expression for the mean-square displacement along a cube axis equals bs² times the mean jump rate r1·wt + r2·(1 − wt). -/
theorem mean_square_displacement_derivative_eq_step_sq_mul_jump_rate (r1 r2 bs ts Ss wt : ℝ) (hr1 : 0 < r1) (hr2 : 0 < r2) (hbs : 0 < bs) (hts : 0 < ts)
    (eSs : Ss = r1 + r2) (ewt : wt = r2 / Ss + r1 / Ss * exp ((-Ss) * ts)) :
    deriv (fun ts ↦ 2 * ((8 * bs) ^ 2 / 64 * r1 * r2 / (r1 + r2)) * ts + bs ^ 2 * r1 * (r1 - r2) / (r1 + r2) ^ 2 * (1 - exp ((-(r1 + r2)) * ts))) ts = bs ^ 2 * (r1 * wt + r2 * (1 - wt)) := by
  subst ewt eSs
  have hder : HasDerivAt (fun ts ↦ 2 * ((8 * bs) ^ 2 / 64 * r1 * r2 / (r1 + r2)) * ts + bs ^ 2 * r1 * (r1 - r2) / (r1 + r2) ^ 2 * (1 - exp ((-(r1 + r2)) * ts))) _ ts :=
    ((hasDerivAt_id' _).const_mul (2 * ((8 * bs) ^ 2 / 64 * r1 * r2 / (r1 + r2)))).fun_add ((((hasDerivAt_id' _).const_mul (-(r1 + r2))).exp.const_sub 1).const_mul (bs ^ 2 * r1 * (r1 - r2) / (r1 + r2) ^ 2))
  rw [hder.deriv]
  field_simp
  ring

/-- Twice the squared jump length 3·bs², divided by six times the mean duration 1/r1 + 1/r2 of a cycle T → H → T, equals the diffusion coefficient Ds. -/
theorem cycle_time_formula_eq_diffusion_coefficient (r1 r2 bs asym Ds : ℝ) (hr1 : 0 < r1) (hr2 : 0 < r2) (hbs : 0 < bs)
    (easym : asym = 8 * bs) (eDs : Ds = asym ^ 2 / 64 * r1 * r2 / (r1 + r2)) :
    2 * 3 * bs ^ 2 / (6 * (1 / r1 + 1 / r2)) = Ds := by
  subst eDs easym
  field_simp
  ring

/-- The diffusion coefficient equals asym²·r2/64 divided by 1 + r2/r1, where r2/r1 is the ratio of the hole capture rate to the electron capture rate. -/
theorem diffusion_coefficient_in_terms_of_rate_ratio (r1 r2 bs asym Ds : ℝ) (hr1 : 0 < r1) (hr2 : 0 < r2) (hbs : 0 < bs)
    (easym : asym = 8 * bs) (eDs : Ds = asym ^ 2 / 64 * r1 * r2 / (r1 + r2)) :
    Ds = asym ^ 2 * r2 / 64 / (1 + r2 / r1) := by
  subst eDs easym
  field_simp

/-- At fixed hole capture rate, the logarithmic derivative (r1/Ds)·∂Ds/∂r1 of the diffusion coefficient equals r2/Ss, the stationary fraction of time on T sites. -/
theorem diffusion_sensitivity_to_electron_capture_eq_tetrahedral_fraction (r1 r2 bs asym Ds Ss : ℝ) (hr1 : 0 < r1) (hr2 : 0 < r2) (hbs : 0 < bs)
    (easym : asym = 8 * bs) (eDs : Ds = asym ^ 2 / 64 * r1 * r2 / (r1 + r2))
    (eSs : Ss = r1 + r2) :
    r1 * deriv (fun r1 ↦ (8 * bs) ^ 2 / 64 * r1 * r2 / (r1 + r2)) r1 / Ds = r2 / Ss := by
  subst eSs eDs easym
  have hder : HasDerivAt (fun r1 ↦ (8 * bs) ^ 2 / 64 * r1 * r2 / (r1 + r2)) _ r1 :=
    (((hasDerivAt_id' _).const_mul ((8 * bs) ^ 2 / 64)).mul_const r2).fun_div ((hasDerivAt_id' _).add_const r2) (by positivity)
  rw [hder.deriv]
  field_simp
  ring

/-- At fixed electron capture rate, the logarithmic derivative (r2/Ds)·∂Ds/∂r2 of the diffusion coefficient equals r1/Ss, the stationary fraction of time on H sites. -/
theorem diffusion_sensitivity_to_hole_capture_eq_hexagonal_fraction (r1 r2 bs asym Ds Ss : ℝ) (hr1 : 0 < r1) (hr2 : 0 < r2) (hbs : 0 < bs)
    (easym : asym = 8 * bs) (eDs : Ds = asym ^ 2 / 64 * r1 * r2 / (r1 + r2))
    (eSs : Ss = r1 + r2) :
    r2 * deriv (fun r2 ↦ (8 * bs) ^ 2 / 64 * r1 * r2 / (r1 + r2)) r2 / Ds = r1 / Ss := by
  subst eSs eDs easym
  have hder : HasDerivAt (fun r2 ↦ (8 * bs) ^ 2 / 64 * r1 * r2 / (r1 + r2)) _ r2 :=
    ((hasDerivAt_id' _).const_mul ((8 * bs) ^ 2 / 64 * r1)).fun_div ((hasDerivAt_id' _).const_add r1) (by positivity)
  rw [hder.deriv]
  field_simp
  ring

end InterstitialDiffusionInADiamondLattice
